import Mathlib

/-!
# Growth velocity of a circular island in a ring model of adatom capture

A circular island, one layer high, has radius Rr, area per atom Om and constant step free energy per length ga. Atoms arrive with flux Fs and desorb after mean time ta, on island and terrace alike. Adatoms form an ideal gas at temperature T, with density ns in equilibrium with a straight step. The supersaturation sg is defined by Fs·ta = ns(1 + sg). The density in equilibrium with the rim, nR, is taken in linearised Gibbs–Thomson form, ns(1 + Gm/Rr), where Gm = Om·ga/(k_B·T) ≪ Rr.

The step is fed by a ring straddling it, of half-width w ≤ Rr and area 4π·Rr·w, with uniform stationary adatom density n and no exchange with the remaining surface. From each side the step captures kap(n − nR) atoms per length and time, so it advances at v = 2·Om·kap(n − nR). Both w and kap are assumed independent of Rr.
-/

open Real

namespace GrowthVelocityOfACircularIsland

/-- The derivative of the rim energy 2π·Rr·ga divided by the derivative of the island's atom number π·Rr²/Om, both with respect to Rr, equals Om·ga/Rr. -/
theorem rim_energy_per_added_atom (Rr Om ga : ℝ) (hRr : 0 < Rr) (hOm : 0 < Om) (hga : 0 < ga)
    (hne : deriv (fun Rr ↦ π * Rr ^ 2 / Om) Rr ≠ 0) :
    deriv (fun Rr ↦ 2 * π * Rr * ga) Rr / deriv (fun Rr ↦ π * Rr ^ 2 / Om) Rr = Om * ga / Rr := by
  have hder1 : HasDerivAt (fun Rr ↦ 2 * π * Rr * ga) _ Rr :=
    ((hasDerivAt_id' _).const_mul (2 * π)).mul_const ga
  have hder2 : HasDerivAt (fun Rr ↦ π * Rr ^ 2 / Om) _ Rr :=
    (((hasDerivAt_id' _).fun_pow 2).const_mul π).div_const Om
  rw [hder1.deriv, hder2.deriv]
  field_simp
  ring

/-- The difference between the deposition–desorption density ns(1 + sg) and the linearised rim density ns(1 + Gm/Rr) equals ns·sg·(1 − r_c/Rr), with critical radius r_c = Gm/sg. -/
theorem driving_density_difference_factors (Rr ns sg Gm : ℝ) (hRr : 0 < Rr) (hns : 0 < ns) (hsg : 0 < sg) (hGm : 0 < Gm) :
    ns * (1 + sg) - ns * (1 + Gm / Rr) = ns * sg * (1 - Gm / sg / Rr) := by
  field_simp
  ring

/-- At the density n = (w·Fs + kap·nR)/(kap + w/ta), deposition minus desorption on the ring equals the uptake by the step from both sides. -/
theorem ring_density_satisfies_adatom_balance (Rr w kap ta Fs nR : ℝ) (hRr : 0 < Rr) (hw : 0 < w) (hkap : 0 < kap) (hta : 0 < ta)
    (hFs : 0 < Fs) (hnR : 0 < nR) :
    4 * π * Rr * w * (Fs - (w * Fs + kap * nR) / (kap + w / ta) / ta) = 4 * π * Rr * kap * ((w * Fs + kap * nR) / (kap + w / ta) - nR) := by
  field_simp
  ring

/-- At the ring density n = (w·Fs + kap·nR)/(kap + w/ta), the step velocity 2·Om·kap(n − nR) equals 2·Om·(Fs·ta − nR)/(1/kap + ta/w). -/
theorem ring_velocity_proportional_to_density_difference (w kap ta Om Fs nR : ℝ) (hw : 0 < w) (hkap : 0 < kap) (hta : 0 < ta) (hOm : 0 < Om)
    (hFs : 0 < Fs) (hnR : 0 < nR) :
    2 * Om * kap * ((w * Fs + kap * nR) / (kap + w / ta) - nR) = 2 * Om * (Fs * ta - nR) / (1 / kap + ta / w) := by
  field_simp
  ring

/-- With Fs = ns(1 + sg)/ta and nR = ns(1 + Gm/Rr), the step velocity of the ring model equals the straight-step velocity 2·Om·ns·sg/(1/kap + ta/w) times 1 − r_c/Rr, where r_c = Gm/sg. -/
theorem ring_velocity_linear_in_curvature (Rr w kap ta Om ns sg Gm : ℝ) (hRr : 0 < Rr) (hw : 0 < w) (hkap : 0 < kap) (hta : 0 < ta)
    (hOm : 0 < Om) (hns : 0 < ns) (hsg : 0 < sg) (hGm : 0 < Gm) :
    2 * Om * kap * ((w * (ns * (1 + sg) / ta) + kap * (ns * (1 + Gm / Rr))) / (kap + w / ta) - ns * (1 + Gm / Rr)) = 2 * Om * ns * sg / (1 / kap + ta / w) * (1 - Gm / (sg * Rr)) := by
  field_simp
  ring

end GrowthVelocityOfACircularIsland
